import Mathlib

/-!
# Spin-flip cotunnelling through a singly occupied donor

A donor in silicon holds one electron in a single orbital, between unpolarised leads L and R with tunnelling widths gl and gr. Moving the electron to the Fermi level costs x·U, and adding a second one costs (1 − x)·U, where U is the charging energy. Tunnelling is taken to lowest order, with widths, temperature, Zeeman energy Δ and bias energy eV small against both costs. The spin-flip conductance at zero field is ksf·gl·gr/U² in units of e²/h.

The last three theorems concern bias above the spin-flip threshold, with kT ≪ Δ and kT ≪ eV − Δ, and u = eV/Δ − 1. Spin rates are in units of ksf·gl·gr·Δ/(hU²): u is the upward rate and u + C the downward rate, including any relaxation by a bath.
-/

open Real

namespace SpinFlipCotunnellingThroughASingly

/-- The square of the sum of the two hop-order amplitudes, 1/x and 1/(1 − x), equals the spin-flip factor ksf = 1/(x²(1 − x)²). -/
theorem spin_flip_factor_from_summed_amplitudes (x ksf : ℝ) (hx : 0 < x) (hne : x ^ 2 * (1 - x) ^ 2 ≠ 0) (hne1 : 1 - x ≠ 0)
    (eksf : ksf = 1 / (x ^ 2 * (1 - x) ^ 2)) :
    (1 / x + 1 / (1 - x)) ^ 2 = ksf := by
  subst eksf
  field_simp
  ring

/-- The downward spin rate due to the leads, with u + 2 from transfers between the leads and (gl² + gr²)/(gl·gr) from flips that return the electron to the same lead, equals u + (gl + gr)²/(gl·gr). -/
theorem lead_induced_downward_rate_eq (u gl gr : ℝ) (hu : 0 < u) (hgl : 0 < gl) (hgr : 0 < gr) :
    u + 2 + (gl ^ 2 + gr ^ 2) / (gl * gr) = u + (gl + gr) ^ 2 / (gl * gr) := by
  field_simp
  ring

/-- With population u/(2u + C) in the upper spin state and the rest in the lower one, the upward and downward spin flows are equal. -/
theorem upper_spin_population_balances_rates (u C : ℝ) (hu : 0 < u) (hC : 0 < C) :
    (1 - u / (2 * u + C)) * u = u / (2 * u + C) * (u + C) := by
  field_simp
  ring

/-- The derivative of the scaled spin-flip current u + 2u/(2u + C) with respect to u, at fixed C, is 1 + 2C/(2u + C)². -/
theorem deriv_scaled_spin_flip_current (u C : ℝ) (hu : 0 < u) (hC : 0 < C) :
    deriv (fun u ↦ u + 2 * u / (2 * u + C)) u = 1 + 2 * C / (2 * u + C) ^ 2 := by
  have hder : HasDerivAt (fun u ↦ u + 2 * u / (2 * u + C)) _ u :=
    (hasDerivAt_id' _).fun_add (((hasDerivAt_id' _).const_mul 2).fun_div (((hasDerivAt_id' _).const_mul 2).add_const C) (by positivity))
  rw [hder.deriv]
  ring

end SpinFlipCotunnellingThroughASingly
